import Mathlib

/-!
# Coulomb energy and mean radius for two 1s electrons in Li⁺

Li⁺ is modelled as two electrons around a fixed point nucleus, in atomic units. Trial states use normalised 1s orbitals φ_a(r) = √(a³/π)·exp(−ar), with positive exponents a, b or k. Jab is the Coulomb repulsion energy of the densities φ_a² and φ_b². It is the average over φ_a² of the potential 1/r − (b + 1/r)·exp(−2br) produced by φ_b².

For the spin singlet with spatial part proportional to φ_a(r₁)φ_b(r₂) + φ_b(r₁)φ_a(r₂), put κ = (a + b)/2 and u = ab/κ², so that u³ is the squared overlap of the orbitals. The mean electron–nucleus distance is then 3g/(2κ), with g = (1/u + u³)/(1 + u³).

The results of the integrations are taken as given; the theorems are algebraic identities that simplify them.
-/

open Real

namespace CoulombEnergyAndMeanRadiusFor

/-- For positive exponents a and b, the expression a − a³b/(a + b)³ − a³/(a + b)², obtained by averaging the potential of one 1s density over the other, equals Jab = ab(a² + 3ab + b²)/(a + b)³. -/
theorem coulomb_energy_closed_form (a b Jab : ℝ) (ha : 0 < a) (hb : 0 < b)
    (eJab : Jab = a * b * (a ^ 2 + 3 * a * b + b ^ 2) / (a + b) ^ 3) :
    a - a ^ 3 * b / (a + b) ^ 3 - a ^ 3 / (a + b) ^ 2 = Jab := by
  subst eJab
  field_simp
  ring

/-- When both 1s orbitals have the same exponent k > 0, the closed form of the Coulomb energy reduces to 5k/8. -/
theorem coulomb_energy_equal_exponents (k : ℝ) (hk : 0 < k) :
    k * k * (k ^ 2 + 3 * k * k + k ^ 2) / (k + k) ^ 3 = 5 * k / 8 := by
  field_simp
  ring

/-- For u > 0, the factor g = (1/u + u³)/(1 + u³) in the mean electron–nucleus distance equals 1 + (1 − u)/(u(1 + u³)). -/
theorem mean_radius_factor_eq_one_add_correction (u : ℝ) (hu : 0 < u) :
    (1 / u + u ^ 3) / (1 + u ^ 3) = 1 + (1 - u) / (u * (1 + u ^ 3)) := by
  field_simp
  ring

end CoulombEnergyAndMeanRadiusFor
